import Mathlib

/-!
# Granule growth and the mass-balance floor on the product-to-seed mass ratio of a silicon fluidised bed

Spherical silicon seeds of diameter L₀ are fed to a well-mixed fluidised bed at steady state and withdrawn unselectively, with mean residence time t. Every granule's diameter L grows at the same rate G. Granules stay spherical and of equal density; none breaks, sticks or forms anew. The growth number is a = Gt/L₀.

With l = L/L₀ and ⟨ ⟩ the number average, the product mass per unit seed mass is R = ⟨l³⟩, and ⟨l⟩ = 1 + a. A silicon balance, using the growth rate of the granule volume πL³/6, gives R = 1 + 3a⟨l²⟩. Since ⟨l²⟩ ≥ ⟨l⟩², R has the floor 1 + 3a(1 + a)². Cubing the mean reduced diameter instead gives the incorrect estimate (1 + a)³ for R. The theorems prove a calculus step and an algebra step of this comparison.
-/

open Real

namespace GranuleGrowthAndTheMassBalance

/-- For positive diameter L and diameter growth rate G, the volume growth rate of a spherical granule, written as G times the derivative of πL³/6 with respect to L, equals πL²G/2. -/
theorem granule_volume_growth_rate (L G : ℝ) (hL : 0 < L) (hG : 0 < G) :
    G * deriv (fun L ↦ π * L ^ 3 / 6) L = π * L ^ 2 * G / 2 := by
  have hder : HasDerivAt (fun L ↦ π * L ^ 3 / 6) _ L :=
    (((hasDerivAt_id' _).fun_pow 3).const_mul π).div_const 6
  rw [hder.deriv]
  ring

/-- For a positive growth number a, the mass-balance floor 1 + 3a(1 + a)² minus the cube of the mean reduced diameter, (1 + a)³, equals 3a² + 2a³. -/
theorem mass_balance_floor_minus_cube_of_mean_diameter (a : ℝ) (ha : 0 < a) :
    1 + 3 * a * (1 + a) ^ 2 - (1 + a) ^ 3 = 3 * a ^ 2 + 2 * a ^ 3 := by
  ring

end GranuleGrowthAndTheMassBalance
